import Mathlib

/-!
# Coherency stress and the equilibrium limit for dislocation glide in a layer stack

Coherent layers with a flat free surface lie on a thick (001) substrate. All are isotropic, with common shear modulus mu, Poisson ratio nu, Lamé constant lame and biaxial modulus M = 2·mu·(1 + nu)/(1 − nu). A layer of misfit f (positive for compression) has in-plane strains −f and normal strain ez.

Three adjacent layers have misfits f1, f2, f3 and thicknesses h1, h2, h3. Misfit dislocations change their mean in-plane strain across the lines by dl; slope is the derivative of their elastic energy per area with respect to dl at dl = 0.

A 60° misfit line of Burgers length b at depth D has energy A·ln(αD/b) per length, with core parameter α. The force on its threading arm is (M·b/2)·|S|, where S sums misfit times thickness over the crossed layers. The length Lg is the prefactor in the resulting stability test |S| ≤ Lg·ln(αD/b).
-/

open Real

namespace CoherencyStressAndTheEquilibriumLimit

/-- The normal strain ez = 2·nu·f/(1 − nu) satisfies lame·(2f − ez) = 2·mu·ez, the condition that the stress normal to the free surface vanishes. -/
theorem normal_strain_satisfies_free_surface_condition (mu f nu ez lame : ℝ) (hmu : 0 < mu) (hf : 0 < f) (hnu : 0 < nu) (hne : 1 - nu ≠ 0)
    (hne1 : 1 - 2 * nu ≠ 0) (eez : ez = 2 * nu * f / (1 - nu))
    (elame : lame = 2 * mu * nu / (1 - 2 * nu)) :
    lame * (2 * f - ez) = 2 * mu * ez := by
  subst elame eez
  field_simp
  ring

/-- With in-plane strains −f and normal strain ez = 2·nu·f/(1 − nu), Hooke's law gives the in-plane stress −M·f. -/
theorem in_plane_stress_eq_neg_biaxial_modulus_mul_misfit (mu f nu M ez lame : ℝ) (hmu : 0 < mu) (hf : 0 < f) (hnu : 0 < nu) (hne : 1 - nu ≠ 0)
    (hne1 : 1 - 2 * nu ≠ 0) (eM : M = 2 * mu * (1 + nu) / (1 - nu))
    (eez : ez = 2 * nu * f / (1 - nu)) (elame : lame = 2 * mu * nu / (1 - 2 * nu)) :
    lame * (ez - 2 * f) - 2 * mu * f = (-M) * f := by
  subst elame eez eM
  field_simp
  ring

/-- For three layers of positive misfit, the derivative of the elastic energy per area with respect to the strain change dl, at dl = 0, is −M times the misfit sum f1·h1 + f2·h2 + f3·h3. -/
theorem three_layer_energy_slope_eq_neg_biaxial_modulus_mul_misfit_sum (mu f1 f2 f3 h1 h2 h3 nu M slope : ℝ) (hmu : 0 < mu) (hf1 : 0 < f1) (hf2 : 0 < f2)
    (hf3 : 0 < f3) (hh1 : 0 < h1) (hh2 : 0 < h2) (hh3 : 0 < h3) (hnu : 0 < nu)
    (hne : 1 - nu ≠ 0) (eM : M = 2 * mu * (1 + nu) / (1 - nu))
    (eslope : slope = deriv (fun dl ↦ mu / (1 - nu) * (h1 * ((dl - f1) ^ 2 + f1 ^ 2 - 2 * nu * f1 * (dl - f1)) + h2 * ((dl - f2) ^ 2 + f2 ^ 2 - 2 * nu * f2 * (dl - f2)) + h3 * ((dl - f3) ^ 2 + f3 ^ 2 - 2 * nu * f3 * (dl - f3)))) 0) :
    slope = (-M) * (f1 * h1 + f2 * h2 + f3 * h3) := by
  subst eslope eM
  have hder : HasDerivAt (fun dl ↦ mu / (1 - nu) * (h1 * ((dl - f1) ^ 2 + f1 ^ 2 - 2 * nu * f1 * (dl - f1)) + h2 * ((dl - f2) ^ 2 + f2 ^ 2 - 2 * nu * f2 * (dl - f2)) + h3 * ((dl - f3) ^ 2 + f3 ^ 2 - 2 * nu * f3 * (dl - f3)))) _ 0 :=
    ((((((((hasDerivAt_id' _).sub_const f1).fun_pow 2).add_const (f1 ^ 2)).fun_sub (((hasDerivAt_id' _).sub_const f1).const_mul (2 * nu * f1))).const_mul h1).fun_add ((((((hasDerivAt_id' _).sub_const f2).fun_pow 2).add_const (f2 ^ 2)).fun_sub (((hasDerivAt_id' _).sub_const f2).const_mul (2 * nu * f2))).const_mul h2)).fun_add ((((((hasDerivAt_id' _).sub_const f3).fun_pow 2).add_const (f3 ^ 2)).fun_sub (((hasDerivAt_id' _).sub_const f3).const_mul (2 * nu * f3))).const_mul h3)).const_mul (mu / (1 - nu))
  rw [hder.deriv]
  ring

/-- The line-energy prefactor A = mu·b²·(4 − nu)/[16π(1 − nu)], divided by the force prefactor M·b/2, equals the length Lg = b·(4 − nu)/[16π(1 + nu)], which does not contain the shear modulus. -/
theorem line_energy_prefactor_div_force_prefactor_eq_test_length (mu b nu A Lg M : ℝ) (hmu : 0 < mu) (hb : 0 < b) (hnu : 0 < nu)
    (hne : 16 * π * (1 - nu) ≠ 0) (hne1 : 1 - nu ≠ 0) (hne2 : M * b / 2 ≠ 0)
    (eA : A = mu * b ^ 2 * (4 - nu) / (16 * π * (1 - nu)))
    (eLg : Lg = b * (4 - nu) / (16 * π * (1 + nu))) (eM : M = 2 * mu * (1 + nu) / (1 - nu)) :
    A / (M * b / 2) = Lg := by
  subst eM eLg eA
  field_simp

end CoherencyStressAndTheEquilibriumLimit
